import Mathlib

/-!
# Bounds on the permittivity of a two-phase film

A periodic two-phase film has scalar relative permittivities k1 in phase 1 and k1 + D in phase 2, whose volume fraction is f. The mean electric field w points along z, the film normal. L is the sum of |χ_q|² q_z²/q² over nonzero wave vectors q, divided by f(1 − f), where χ_q are the Fourier coefficients of the indicator of phase 2. Plane layers normal to z have L = 1. The constant p is a free parameter of the estimates. For one wave vector, a is the coefficient of the varying field along q, and u is χ_q q_z/|q|, both taken as real. The quantities q1 and q2 are the lower and upper estimates of w² times the film's permittivity along z; low and upp are the resulting bounds on that permittivity.
-/

open Real

namespace BoundsOnThePermittivityOfA

/-- The contribution k1 a² + 2pua of one wave vector equals k1 times the square of a + pu/k1, minus p²u²/k1. -/
theorem wave_vector_term_complete_square (k1 p a u : ℝ) (hk1 : 0 < k1) (hp : 0 < p) (ha : 0 < a) (hu : 0 < u) :
    k1 * a ^ 2 + 2 * p * u * a = k1 * (a + p * u / k1) ^ 2 - p ^ 2 * u ^ 2 / k1 := by
  field_simp
  ring

/-- The lower estimate q1 equals w² times the bound low, minus f(1/D + L(1 − f)/k1) times the squared difference between p and w/(1/D + L(1 − f)/k1). -/
theorem lower_estimate_eq_bound_minus_square_term (k1 D f L p w low q1 : ℝ) (hk1 : 0 < k1) (hD : 0 < D) (hf : 0 < f) (hL : 0 < L)
    (hp : 0 < p) (hw : 0 < w) (hne : 1 / D + L * (1 - f) / k1 ≠ 0)
    (elow : low = k1 + f / (1 / D + L * (1 - f) / k1))
    (eq1 : q1 = k1 * w ^ 2 + 2 * p * f * w - p ^ 2 * f * (1 / D + L * (1 - f) / k1)) :
    q1 = w ^ 2 * low - f * (1 / D + L * (1 - f) / k1) * (p - w / (1 / D + L * (1 - f) / k1)) ^ 2 := by
  subst eq1 elow
  grind

/-- The upper estimate q2 equals w² times the bound upp, plus (1 − f)(1/D − Lf/(k1 + D)) times the squared difference between p and w/(1/D − Lf/(k1 + D)). -/
theorem upper_estimate_eq_bound_plus_square_term (k1 D f L p w q2 upp : ℝ) (hk1 : 0 < k1) (hD : 0 < D) (hf : 0 < f) (hL : 0 < L)
    (hp : 0 < p) (hw : 0 < w) (hne : 1 / D - L * f / (k1 + D) ≠ 0)
    (eq2 : q2 = (k1 + D) * w ^ 2 - 2 * p * (1 - f) * w + p ^ 2 * (1 - f) * (1 / D - L * f / (k1 + D)))
    (eupp : upp = k1 + D - (1 - f) / (1 / D - L * f / (k1 + D))) :
    q2 = w ^ 2 * upp + (1 - f) * (1 / D - L * f / (k1 + D)) * (p - w / (1 / D - L * f / (k1 + D))) ^ 2 := by
  subst eupp eq2
  grind

/-- At L = 1, the value for plane layers normal to z, the lower bound equals the series average of the two permittivities. -/
theorem lower_bound_for_layers_eq_series_average (k1 D f : ℝ) (hk1 : 0 < k1) (hD : 0 < D) (hf : 0 < f)
    (hne : 1 / D + 1 * (1 - f) / k1 ≠ 0) (hne1 : (1 - f) * (k1 + D) + f * k1 ≠ 0) :
    k1 + f / (1 / D + 1 * (1 - f) / k1) = k1 * (k1 + D) / ((1 - f) * (k1 + D) + f * k1) := by
  grind

/-- At L = 1, the value for plane layers normal to z, the upper bound equals the series average of the two permittivities. -/
theorem upper_bound_for_layers_eq_series_average (k1 D f : ℝ) (hk1 : 0 < k1) (hD : 0 < D) (hf : 0 < f)
    (hne : 1 / D - 1 * f / (k1 + D) ≠ 0) (hne1 : (1 - f) * (k1 + D) + f * k1 ≠ 0) :
    k1 + D - (1 - f) / (1 / D - 1 * f / (k1 + D)) = k1 * (k1 + D) / ((1 - f) * (k1 + D) + f * k1) := by
  grind

end BoundsOnThePermittivityOfA
